import Mathlib

/-!
# Film stress from grain-boundary volume lost during grain growth

A laterally clamped, free-surfaced film of cube-shaped grains is stress-free at grain size da and coarsens to db at fixed temperature and atom number. Grain size is the side of a perfect-crystal cube with one grain's atoms. Each boundary adds a constant length dl (excess volume per boundary area). At size d, the stress-free length per crystal length is 1 + dl/d and the boundary area per crystal volume is 3/d. The tensile stress is Mm·e and the elastic energy per volume Mm·e², where Mm is the constant biaxial modulus and e the in-plane strain relative to the current stress-free length. To first order in dl, e = dl·(1/da − 1/d). The constant boundary energy per area is gg. Growth is assumed to proceed while it lowers the free energy. Abbreviations: rr = db/da, ep = dl/da, x = da/d, Lams = 2·Mm·dl²/(3·gg·da).
-/

open Real

namespace FilmStressFromGrainBoundaryVolume

/-- The in-plane strain after growth from da to db, the ratio of the initial to the final stress-free length minus one, equals dl·(1/da − 1/db)/(1 + dl/db). -/
theorem clamped_strain_after_grain_growth (da db dl : ℝ) (hda : 0 < da) (hdb : 0 < db) (hdl : 0 < dl) :
    (1 + dl / da) / (1 + dl / db) - 1 = dl * (1 / da - 1 / db) / (1 + dl / db) := by
  field_simp
  ring

/-- The factor 1/da − 1/db of the first-order stress rise has logarithmic derivative −(db/da)/(db/da − 1) with respect to ln da, at fixed db ≠ da. -/
theorem stress_sensitivity_to_initial_grain_size (da db : ℝ) (hda : 0 < da) (hdb : 0 < db) (hne : 1 / da - 1 / db ≠ 0)
    (hne1 : db / da - 1 ≠ 0) :
    da * deriv (fun da ↦ 1 / da - 1 / db) da / (1 / da - 1 / db) = (-(db / da)) / (db / da - 1) := by
  have hder : HasDerivAt (fun da ↦ 1 / da - 1 / db) _ da :=
    ((hasDerivAt_const _ 1).fun_div (hasDerivAt_id' _) (by positivity)).sub_const (1 / db)
  rw [hder.deriv]
  field_simp
  ring

/-- The factor 1/da − 1/db of the first-order stress rise has logarithmic derivative 1/(db/da − 1) with respect to ln db, at fixed da ≠ db. -/
theorem stress_sensitivity_to_final_grain_size (da db : ℝ) (hda : 0 < da) (hdb : 0 < db) (hne : 1 / da - 1 / db ≠ 0)
    (hne1 : db / da - 1 ≠ 0) :
    db * deriv (fun db ↦ 1 / da - 1 / db) db / (1 / da - 1 / db) = 1 / (db / da - 1) := by
  have hder : HasDerivAt (fun db ↦ 1 / da - 1 / db) _ db :=
    ((hasDerivAt_const _ 1).fun_div (hasDerivAt_id' _) (by positivity)).const_sub (1 / da)
  rw [hder.deriv]
  field_simp
  ring

/-- In terms of the scaled excess volume ep and the growth ratio rr, the in-plane strain (1 + ep)/(1 + ep/rr) − 1 equals ep·(rr − 1)/(rr + ep). -/
theorem clamped_strain_in_scaled_variables (ep rr : ℝ) (hep : 0 < ep) (hrr : 0 < rr) :
    (1 + ep) / (1 + ep / rr) - 1 = ep * (rr - 1) / (rr + ep) := by
  field_simp
  ring

/-- At grain size da/x, the boundary energy plus the elastic energy per volume, with the strain taken to first order, equals (3·gg/da)·(x + Lams·(1 − x)²/2). -/
theorem free_energy_density_in_scaled_form (da dl Mm gg x Lams : ℝ) (hda : 0 < da) (hdl : 0 < dl) (hMm : 0 < Mm) (hgg : 0 < gg)
    (hx : 0 < x) (eLams : Lams = 2 * Mm * dl ^ 2 / (3 * gg * da)) :
    3 * gg / (da / x) + Mm * dl ^ 2 * (1 / da - 1 / (da / x)) ^ 2 = 3 * gg / da * (x + Lams * (1 - x) ^ 2 / 2) := by
  subst eLams
  field_simp

/-- The derivative of the boundary plus elastic energy per volume with respect to x = da/d, with the strain taken to first order, is (3·gg/da)·(1 − Lams·(1 − x)). -/
theorem free_energy_derivative_in_inverse_size_ratio (da dl Mm gg x Lams : ℝ) (hda : 0 < da) (hdl : 0 < dl) (hMm : 0 < Mm) (hgg : 0 < gg)
    (hx : 0 < x) (eLams : Lams = 2 * Mm * dl ^ 2 / (3 * gg * da)) :
    deriv (fun x ↦ 3 * gg / (da / x) + Mm * dl ^ 2 * (1 / da - 1 / (da / x)) ^ 2) x = 3 * gg / da * (1 - Lams * (1 - x)) := by
  subst eLams
  have hder : HasDerivAt (fun x ↦ 3 * gg / (da / x) + Mm * dl ^ 2 * (1 / da - 1 / (da / x)) ^ 2) _ x :=
    ((hasDerivAt_const _ (3 * gg)).fun_div ((hasDerivAt_const _ da).fun_div (hasDerivAt_id' _) (by positivity)) (by positivity)).fun_add (((((hasDerivAt_const _ 1).fun_div ((hasDerivAt_const _ da).fun_div (hasDerivAt_id' _) (by positivity)) (by positivity)).const_sub (1 / da)).fun_pow 2).const_mul (Mm * dl ^ 2))
  rw [hder.deriv]
  grind

/-- At the inverse grain size 1/d = (Lams − 1)/(da·Lams), which for Lams > 1 is where growth stops, the first-order stress Mm·dl·(1/da − 1/d) equals 3·gg/(2·dl), independent of Mm and da. -/
theorem stress_at_growth_arrest_size (da dl Mm gg Lams : ℝ) (hda : 0 < da) (hdl : 0 < dl) (hMm : 0 < Mm) (hgg : 0 < gg)
    (eLams : Lams = 2 * Mm * dl ^ 2 / (3 * gg * da)) :
    Mm * dl * (1 / da - (Lams - 1) / (da * Lams)) = 3 * gg / (2 * dl) := by
  subst eLams
  field_simp
  ring

end FilmStressFromGrainBoundaryVolume
